import Mathlib

/-!
# Bare and screened vertices in the phonon self-energy of a metal

A longitudinal wave of wave number q runs through a smooth fluid of ions in a metal. The ions have charge number Zs, number density ns and mass Ms. With the electron density held uniform, the wave has the ionic plasma frequency W (angular). The constant hb is ħ, and c2 is e²/ε₀, so the Coulomb interaction is v = c2/q².

The electrons respond statically in the random-phase approximation. X is −χ₀, where χ₀ is the density response of independent electrons to a potential energy, and er = 1 + vX is the static dielectric function. The bare vertex g couples the electrons to the unscreened ionic wave; the screened vertex is g/er. The self-energy Π is χ₀ times two vertices, one bare and one screened, and the squared phonon frequency is W² + 2WΠ/ħ.
-/

open Real

namespace BareAndScreenedVerticesInThe

/-- The squared bare vertex, written out with the amplitude of the quantised ionic wave, equals half the Coulomb interaction c2/q² times the phonon energy ħW. -/
theorem bare_vertex_sq_eq_half_coulomb_mul_phonon_energy (c2 q Zs ns Ms hb W : ℝ) (hc2 : 0 < c2) (hq : 0 < q) (hZs : 0 < Zs) (hns : 0 < ns)
    (hMs : 0 < Ms) (hhb : 0 < hb) (eW : W = √(ns * Zs ^ 2 * c2 / Ms)) :
    (c2 / q ^ 2 * Zs * ns * q) ^ 2 * hb / (2 * ns * Ms * W) = c2 / q ^ 2 * hb * W / 2 := by
  subst eW
  grind

/-- Divided by g², the self-energy with one bare and one screened vertex equals the expression with two screened vertices minus v(X/(1 + vX))². The subtracted term is the Coulomb interaction of the induced electron density with itself. -/
theorem bare_screened_eq_two_screened_sub_coulomb_term (v X : ℝ) (hv : 0 < v) (hX : 0 < X) :
    (-X) / (1 + v * X) = (-X) / (1 + v * X) ^ 2 - v * (X / (1 + v * X)) ^ 2 := by
  field_simp
  ring

/-- If both vertices are screened, the formula for the squared phonon frequency in units of W² equals 3/4 plus the square of 1/er − 1/2. -/
theorem two_screened_freq_sq_eq_three_quarters_add_sq (er : ℝ) (her : 0 < er) :
    1 + (1 - er) / er ^ 2 = 3 / 4 + (1 / er - 1 / 2) ^ 2 := by
  field_simp
  ring

end BareAndScreenedVerticesInThe
